import Mathlib

/-!
# A fluorosilyl layer on silicon in ClF₃: identities for the thickness rate law

A fluorosilyl layer of thickness L forms on silicon in ClF₃ and volatilises at its outer face. The assumed rate law is dL/dt = A/(1 + L/l) − B, where A is the formation rate at zero thickness, B the constant volatilisation rate and l the thickness at which formation is halved. The formation term assumes steady diffusion (diffusivity D) across a layer of thickness y, in series with a first-order interface reaction (rate constant k). The fluorinating species has fixed concentration cs at the outer face, and l = D/k. All parameters are positive. For A > B the steady thickness is Lₛ = l(A/B − 1).

In the partial fraction identity, x is 1 + L/l. In the identity for the net growth rate, x is the deviation L − Lₛ divided by the length A·l/B = l + Lₛ.
-/

open Real

namespace AFluorosilylLayerOnSiliconIn

/-- With the interface concentration cᵢ = cs/(1 + k·y/D), the diffusive flux D(cs − cᵢ)/y across a layer of thickness y > 0 equals the reaction flux k·cᵢ. -/
theorem diffusive_flux_eq_interface_reaction_flux (y k D cs : ℝ) (hy : 0 < y) (hk : 0 < k) (hD : 0 < D) (hcs : 0 < cs) :
    D * (cs - cs / (1 + k * y / D)) / y = k * cs / (1 + k * y / D) := by
  field_simp
  ring

/-- For x = 1 + L/l > 0 with A − B·x ≠ 0, the fraction x/(A − B·x) in the separated rate law splits into −1/B + (A/B)/(A − B·x). -/
theorem separated_rate_law_partial_fractions (A B x : ℝ) (hA : 0 < A) (hB : 0 < B) (hx : 0 < x) (hne : A - B * x ≠ 0) :
    x / (A - B * x) = (-1) / B + A / B / (A - B * x) := by
  grind

/-- At the thickness L = l(A/B − 1) + (A·l/B)·x with x > 0, the net growth rate A/(1 + L/l) − B equals −B·x/(1 + x). -/
theorem net_growth_rate_above_steady_thickness (A B l x : ℝ) (hA : 0 < A) (hB : 0 < B) (hl : 0 < l) (hx : 0 < x)
    (hne : 1 + (l * (A / B - 1) + A * l / B * x) / l ≠ 0) :
    A / (1 + (l * (A / B - 1) + A * l / B * x) / l) - B = (-B) * x / (1 + x) := by
  grind

end AFluorosilylLayerOnSiliconIn
